import Mathlib

/-!
# Smoluchowski coagulation with a constant kernel

Particles in a closed, uniform gas merge irreversibly in uncorrelated pairs with a constant, size-independent rate coefficient Ks, starting from monomers of number density Ns. The k-mer densities obey Smoluchowski's equation dnₖ/dts = (Ks/2)·Σnᵢnⱼ − Ks·nₖ·N, summed over i+j=k, where ts is time and N = Σnₖ. The reduced time is x = Ks·Ns·ts/2, and z is the variable of the generating function G = Σnₖzᵏ.

For the Brownian value of Ks, monomers are spheres of radius a that diffuse independently and merge on contact, with steady diffusion holding down to contact. Here r is the distance between centres, and Ds = Cy·Ty/(6π·ey·a) is one monomer's diffusion coefficient, with slip factor Cy, thermal energy Ty (Boltzmann constant times temperature) and gas viscosity ey.

The theorems check algebra and calculus steps on the closed-form expressions.
-/

open Real

namespace SmoluchowskiCoagulationWithAConstantKernel

/-- At positive times, the total number density N = Ns/(1 + x), with x = Ks·Ns·ts/2, satisfies dN/dts = −(Ks/2)·N². -/
theorem total_density_solves_decay_equation (Ns Ks ts : ℝ) (hNs : 0 < Ns) (hKs : 0 < Ks) (hts : 0 < ts) :
    deriv (fun ts ↦ Ns / (1 + Ks * Ns * ts / 2)) ts = (-Ks) / 2 * (Ns / (1 + Ks * Ns * ts / 2)) ^ 2 := by
  have hder : HasDerivAt (fun ts ↦ Ns / (1 + Ks * Ns * ts / 2)) _ ts :=
    (hasDerivAt_const _ Ns).fun_div ((((hasDerivAt_id' _).const_mul (Ks * Ns)).div_const 2).const_add 1) (by positivity)
  rw [hder.deriv]
  field_simp
  ring

/-- The expression u = Ns·(1 − z)/(1 + x·(1 − z)) for the difference N − G satisfies ∂u/∂ts = −(Ks/2)·u² at positive times and fixed z > 0, where its denominator is nonzero. -/
theorem total_minus_generating_function_solves_decay_equation (Ns Ks ts z : ℝ) (hNs : 0 < Ns) (hKs : 0 < Ks) (hts : 0 < ts) (hz : 0 < z)
    (hne : 1 + Ks * Ns * ts / 2 * (1 - z) ≠ 0) :
    deriv (fun ts ↦ Ns * (1 - z) / (1 + Ks * Ns * ts / 2 * (1 - z))) ts = (-Ks) / 2 * (Ns * (1 - z) / (1 + Ks * Ns * ts / 2 * (1 - z))) ^ 2 := by
  have hder : HasDerivAt (fun ts ↦ Ns * (1 - z) / (1 + Ks * Ns * ts / 2 * (1 - z))) _ ts :=
    (hasDerivAt_const _ (Ns * (1 - z))).fun_div (((((hasDerivAt_id' _).const_mul (Ks * Ns)).div_const 2).mul_const (1 - z)).const_add 1) hne
  rw [hder.deriv]
  field_simp
  ring

/-- Subtracting (N − G)/Ns = (1 − z)/(1 + x·(1 − z)) from N/Ns = 1/(1 + x) gives the reduced generating function G/Ns = z/((1 + x)·(1 + x − x·z)), where the denominators are nonzero. -/
theorem generating_function_closed_form (x z : ℝ) (hx : 0 < x) (hz : 0 < z) (hne : 1 + x * (1 - z) ≠ 0)
    (hne1 : (1 + x) * (1 + x - x * z) ≠ 0) :
    1 / (1 + x) - (1 - z) / (1 + x * (1 - z)) = z / ((1 + x) * (1 + x - x * z)) := by
  grind

/-- For positive x and z, the reduced generating function g = z/((1 + x)·(1 + x − x·z)) satisfies ∂g/∂x = g² − 2g/(1 + x), where its denominator is nonzero. -/
theorem generating_function_solves_rate_equation (x z : ℝ) (hx : 0 < x) (hz : 0 < z) (hne : (1 + x) * (1 + x - x * z) ≠ 0) :
    deriv (fun x ↦ z / ((1 + x) * (1 + x - x * z))) x = (z / ((1 + x) * (1 + x - x * z))) ^ 2 - 2 / (1 + x) * z / ((1 + x) * (1 + x - x * z)) := by
  have hder : HasDerivAt (fun x ↦ z / ((1 + x) * (1 + x - x * z))) _ x :=
    (hasDerivAt_const _ z).fun_div (((hasDerivAt_id' _).const_add 1).fun_mul (((hasDerivAt_id' _).const_add 1).fun_sub ((hasDerivAt_id' _).mul_const z))) hne
  rw [hder.deriv]
  field_simp
  ring

/-- The z-derivative of the reduced generating function at z = 0, which is the reduced monomer density n₁/Ns, equals 1/(1 + x)². -/
theorem monomer_density_from_generating_function (x : ℝ) (hx : 0 < x) (hne : (1 + x) * (1 + x - x * 0) ≠ 0) :
    deriv (fun z ↦ z / ((1 + x) * (1 + x - x * z))) 0 = 1 / (1 + x) ^ 2 := by
  have hder : HasDerivAt (fun z ↦ z / ((1 + x) * (1 + x - x * z))) _ 0 :=
    (hasDerivAt_id' _).fun_div ((((hasDerivAt_id' _).const_mul x).const_sub (1 + x)).const_mul (1 + x)) (by positivity)
  rw [hder.deriv]
  grind

/-- The reduced monomer density n₁/Ns = 1/(1 + x)² has the derivative −2/(1 + x)³ with respect to the reduced time x. -/
theorem monomer_density_decay_rate (x : ℝ) (hx : 0 < x) :
    deriv (fun x ↦ 1 / (1 + x) ^ 2) x = (-2) / (1 + x) ^ 3 := by
  have hder : HasDerivAt (fun x ↦ 1 / (1 + x) ^ 2) _ x :=
    (hasDerivAt_const _ 1).fun_div (((hasDerivAt_id' _).const_add 1).fun_pow 2) (by positivity)
  rw [hder.deriv]
  field_simp
  ring

/-- At positive times, the dimer density n₂ = Ns·x/(1 + x)³ satisfies dn₂/dts = (Ks/2)·n₁² − Ks·n₂·N, with n₁ = Ns/(1 + x)² and N = Ns/(1 + x). -/
theorem dimer_density_solves_rate_equation (Ns Ks ts : ℝ) (hNs : 0 < Ns) (hKs : 0 < Ks) (hts : 0 < ts) :
    deriv (fun ts ↦ Ns * (Ks * Ns * ts / 2) / (1 + Ks * Ns * ts / 2) ^ 3) ts = Ks / 2 * (Ns / (1 + Ks * Ns * ts / 2) ^ 2) ^ 2 - Ks * Ns * (Ks * Ns * ts / 2) / (1 + Ks * Ns * ts / 2) ^ 3 * Ns / (1 + Ks * Ns * ts / 2) := by
  have hder : HasDerivAt (fun ts ↦ Ns * (Ks * Ns * ts / 2) / (1 + Ks * Ns * ts / 2) ^ 3) _ ts :=
    ((((hasDerivAt_id' _).const_mul (Ks * Ns)).div_const 2).const_mul Ns).fun_div (((((hasDerivAt_id' _).const_mul (Ks * Ns)).div_const 2).const_add 1).fun_pow 3) (by positivity)
  rw [hder.deriv]
  field_simp
  ring

/-- For positive x and z, the z-derivative of the reduced generating function equals 1/(1 + x − x·z)², where the denominators are nonzero. -/
theorem generating_function_derivative_in_z (x z : ℝ) (hx : 0 < x) (hz : 0 < z) (hne : (1 + x) * (1 + x - x * z) ≠ 0)
    (hne1 : (1 + x - x * z) ^ 2 ≠ 0) :
    deriv (fun z ↦ z / ((1 + x) * (1 + x - x * z))) z = 1 / (1 + x - x * z) ^ 2 := by
  have hder : HasDerivAt (fun z ↦ z / ((1 + x) * (1 + x - x * z))) _ z :=
    (hasDerivAt_id' _).fun_div ((((hasDerivAt_id' _).const_mul x).const_sub (1 + x)).const_mul (1 + x)) hne
  rw [hder.deriv]
  field_simp
  ring

/-- The mean square particle size (1 + 2x)·(1 + x) minus the square of the mean size 1 + x gives the variance x·(1 + x), with sizes counted in monomer units. -/
theorem size_variance_from_moments (x : ℝ) (hx : 0 < x) :
    (1 + 2 * x) * (1 + x) - (1 + x) ^ 2 = x * (1 + x) := by
  ring

/-- For the partner density profile 1 − 2a/r, normalised to its value far away, and the relative diffusion coefficient 2·Ds, the inward Fick flow through a sphere of radius r around a monomer equals 16π·Ds·a, whatever r is. -/
theorem diffusive_arrival_rate_coefficient (r a Ds : ℝ) (hr : 0 < r) (ha : 0 < a) (hDs : 0 < Ds) :
    4 * π * r ^ 2 * 2 * Ds * deriv (fun r ↦ 1 - 2 * a / r) r = 16 * π * Ds * a := by
  have hder : HasDerivAt (fun r ↦ 1 - 2 * a / r) _ r :=
    ((hasDerivAt_const _ (2 * a)).fun_div (hasDerivAt_id' _) (by positivity)).const_sub 1
  rw [hder.deriv]
  field_simp
  ring

/-- Inserting Ds = Cy·Ty/(6π·ey·a) into the monomer kernel 16π·Ds·a gives 8·Cy·Ty/(3·ey). At a given slip factor, the radius a cancels. -/
theorem brownian_kernel_independent_of_radius (a Cy Ty ey : ℝ) (ha : 0 < a) (hCy : 0 < Cy) (hTy : 0 < Ty) (hey : 0 < ey) :
    16 * π * a * Cy * Ty / (6 * π * ey * a) = 8 * Cy * Ty / (3 * ey) := by
  field_simp
  ring

end SmoluchowskiCoagulationWithAConstantKernel
